import Mathlib

/-!
# Floating-gate memory cell: charge balance and Fowler–Nordheim programming transient

A floating gate with net charge Q has capacitance cox to the channel and cpp to the control gate. In programming, the control gate is at the constant voltage Vg and the channel at zero; in erasing, the channel is at Vg and the control gate at zero. The programming current density through the tunnel oxide, of thickness d, is taken as A·f²·exp(−b/f), where f is the oxide field and A and b are positive constants. The initial field is f0, t is the time since the start of the pulse, and gs = cpp/(cox + cpp) is the coupling ratio. With tunnel area a, k = a·A/((cox + cpp)·d). The field during programming is then b/log(exp(b/f0) + b·k·t), and the threshold voltage is a constant minus d/gs times this field.
-/

open Real

namespace FloatingGateMemoryCellChargeBalance

/-- With the floating gate at the potential (Q + cpp·Vg)/(cox + cpp) relative to the channel, the charges on its two capacitors add up to Q. -/
theorem program_floating_gate_potential_satisfies_charge_balance (cox cpp Q Vg : ℝ) (hcox : 0 < cox) (hcpp : 0 < cpp) :
    cox * (Q + cpp * Vg) / (cox + cpp) + cpp * ((Q + cpp * Vg) / (cox + cpp) - Vg) = Q := by
  field_simp
  ring

/-- The derivative of exp(b/f) with respect to the oxide field f is −b·exp(b/f)/f². -/
theorem deriv_exp_b_div_field (b f : ℝ) (hb : 0 < b) (hf : 0 < f) :
    deriv (fun f ↦ exp (b / f)) f = (-b) * exp (b / f) / f ^ 2 := by
  have hder : HasDerivAt (fun f ↦ exp (b / f)) _ f :=
    ((hasDerivAt_const _ b).fun_div (hasDerivAt_id' _) (by positivity)).exp
  rw [hder.deriv]
  ring

/-- For the programming field F = b/log(exp(b/f0) + b·k·t), t times the time derivative of −d·F/gs, the time-dependent part of the threshold voltage, equals d·F²/(gs·b) · t/(t + t0). Here t0 = exp(b/f0)/(b·k). -/
theorem threshold_slope_on_logarithmic_time_axis (b k t f0 d gs : ℝ) (hb : 0 < b) (hk : 0 < k) (ht : 0 < t) (hf0 : 0 < f0) (hd : 0 < d)
    (hgs : 0 < gs) (hne : log (exp (b / f0) + b * k * t) ≠ 0) :
    t * deriv (fun t ↦ (-d) / gs * b / log (exp (b / f0) + b * k * t)) t = d * (b / log (exp (b / f0) + b * k * t)) ^ 2 / (gs * b) * t / (t + exp (b / f0) / (b * k)) := by
  have hder : HasDerivAt (fun t ↦ (-d) / gs * b / log (exp (b / f0) + b * k * t)) _ t :=
    (hasDerivAt_const _ ((-d) / gs * b)).fun_div ((((hasDerivAt_id' _).const_mul (b * k)).const_add (exp (b / f0))).log (by positivity)) hne
  rw [hder.deriv]
  field_simp
  ring

/-- In the erase configuration, with the channel at Vg and the floating gate lower than it by (cpp·Vg − Q)/(cox + cpp), the charges on the two capacitors of the floating gate add up to Q. -/
theorem erase_oxide_voltage_satisfies_charge_balance (cox cpp Q Vg : ℝ) (hcox : 0 < cox) (hcpp : 0 < cpp) :
    cox * ((-(cpp * Vg - Q)) / (cox + cpp)) + cpp * (Vg - (cpp * Vg - Q) / (cox + cpp)) = Q := by
  field_simp
  ring

end FloatingGateMemoryCellChargeBalance
